import Mathlib

/-!
# Average etch rate of a cycle that converts oxide into a salt and removes it by heating

Flat oxide is etched in cycles: HF and excess NH₃ convert it into a salt, which heating removes completely at constant speed. HF enters the salt, diffuses through it and reacts, quasi-steadily and with constant coefficients. Converting oxide depth xq then takes the exposure time tx = (xq² + Aq·xq)/Bq, where Bq is the parabolic constant and the length Aq accounts for entry and interface reaction. Conversely, exposure time eq converts depth xt. Removal takes cq·xq, and a fixed overhead time tq completes the cycle time Tx. The average etch rate xq/Tx is greatest at depth xo = √(Bq·tq), where it equals Bq/So, with So = Aq + Bq·cq + 2·xo. Two exposures differ in converted depth by wq. Th is the time to remove total depth Hq in Nq equal cycles, each with full overhead; Nq is treated as a positive real.
-/

open Real

namespace AverageEtchRateOfACycle

/-- The converted depth xt = (√(Aq² + 4·Bq·eq) − Aq)/2 grows with the exposure time eq at the rate Bq/(Aq + 2·xt). -/
theorem converted_depth_obeys_linear_parabolic_rate_law (Aq Bq eq xt : ℝ) (hAq : 0 < Aq) (hBq : 0 < Bq) (heq : 0 < eq) (hne : Aq + 2 * xt ≠ 0)
    (ext : xt = (√(Aq ^ 2 + 4 * Bq * eq) - Aq) / 2) :
    deriv (fun eq ↦ (√(Aq ^ 2 + 4 * Bq * eq) - Aq) / 2) eq = Bq / (Aq + 2 * xt) := by
  subst ext
  have hder : HasDerivAt (fun eq ↦ (√(Aq ^ 2 + 4 * Bq * eq) - Aq) / 2) _ eq :=
    (((((hasDerivAt_id' _).const_mul (4 * Bq)).const_add (Aq ^ 2)).sqrt (by positivity)).sub_const Aq).div_const 2
  rw [hder.deriv]
  ring

/-- The derivative of the average etch rate with respect to the depth per cycle xq is (tq − xq²/Bq)/Tx². -/
theorem derivative_of_average_etch_rate_with_respect_to_depth (xq Aq Bq cq tq tx Tx : ℝ) (hxq : 0 < xq) (hAq : 0 < Aq) (hBq : 0 < Bq) (hcq : 0 < cq)
    (htq : 0 < tq) (etx : tx = (xq ^ 2 + Aq * xq) / Bq) (eTx : Tx = tx + tq + cq * xq) :
    deriv (fun xq ↦ xq / ((xq ^ 2 + Aq * xq) / Bq + tq + cq * xq)) xq = (tq - xq ^ 2 / Bq) / Tx ^ 2 := by
  subst eTx etx
  have hder : HasDerivAt (fun xq ↦ xq / ((xq ^ 2 + Aq * xq) / Bq + tq + cq * xq)) _ xq :=
    (hasDerivAt_id' _).fun_div ((((((hasDerivAt_id' _).fun_pow 2).fun_add ((hasDerivAt_id' _).const_mul Aq)).div_const Bq).add_const tq).fun_add ((hasDerivAt_id' _).const_mul cq)) (by positivity)
  rw [hder.deriv]
  ring

/-- For two exposures that convert the depths xq and xq + wq, the difference in depth divided by the difference in exposure time per unit depth equals the parabolic constant Bq. -/
theorem parabolic_constant_from_two_exposures (xq wq Aq Bq tx : ℝ) (hxq : 0 < xq) (hwq : 0 < wq) (hAq : 0 < Aq) (hBq : 0 < Bq)
    (hne : ((xq + wq) ^ 2 + Aq * (xq + wq)) / Bq / (xq + wq) - tx / xq ≠ 0)
    (etx : tx = (xq ^ 2 + Aq * xq) / Bq) :
    wq / (((xq + wq) ^ 2 + Aq * (xq + wq)) / Bq / (xq + wq) - tx / xq) = Bq := by
  subst etx
  grind

/-- With Aq, Bq and cq fixed, the logarithmic derivative of the rate Bq/So with respect to the overhead, ∂ln(Bq/So)/∂ln tq, is −xo/So. -/
theorem sensitivity_of_greatest_rate_to_overhead (Aq Bq cq tq xo So : ℝ) (hAq : 0 < Aq) (hBq : 0 < Bq) (hcq : 0 < cq) (htq : 0 < tq)
    (exo : xo = √(Bq * tq)) (eSo : So = Aq + Bq * cq + 2 * xo) :
    tq * deriv (fun tq ↦ log (Bq / (Aq + Bq * cq + 2 * √(Bq * tq)))) tq = (-xo) / So := by
  subst eSo exo
  have hder : HasDerivAt (fun tq ↦ log (Bq / (Aq + Bq * cq + 2 * √(Bq * tq)))) _ tq :=
    ((hasDerivAt_const _ Bq).fun_div (((((hasDerivAt_id' _).const_mul Bq).sqrt (by positivity)).const_mul 2).const_add (Aq + Bq * cq)) (by positivity)).log (by positivity)
  rw [hder.deriv]
  field_simp
  rw [Real.sq_sqrt (by positivity)]
  ring

/-- With Bq, cq and tq fixed, the logarithmic derivative of the rate Bq/So with respect to the length Aq, ∂ln(Bq/So)/∂ln Aq, is −Aq/So. -/
theorem sensitivity_of_greatest_rate_to_entry_and_reaction_length (Aq Bq cq tq xo So : ℝ) (hAq : 0 < Aq) (hBq : 0 < Bq) (hcq : 0 < cq) (htq : 0 < tq)
    (exo : xo = √(Bq * tq)) (eSo : So = Aq + Bq * cq + 2 * xo) :
    Aq * deriv (fun Aq ↦ log (Bq / (Aq + Bq * cq + 2 * √(Bq * tq)))) Aq = (-Aq) / So := by
  subst eSo exo
  have hder : HasDerivAt (fun Aq ↦ log (Bq / (Aq + Bq * cq + 2 * √(Bq * tq)))) _ Aq :=
    ((hasDerivAt_const _ Bq).fun_div (((hasDerivAt_id' _).add_const (Bq * cq)).add_const (2 * √(Bq * tq))) (by positivity)).log (by positivity)
  rw [hder.deriv]
  field_simp
  ring

/-- With Aq, Bq and tq fixed, the logarithmic derivative of the rate Bq/So with respect to the removal time per unit oxide depth, ∂ln(Bq/So)/∂ln cq, is −Bq·cq/So. -/
theorem sensitivity_of_greatest_rate_to_removal_time (Aq Bq cq tq xo So : ℝ) (hAq : 0 < Aq) (hBq : 0 < Bq) (hcq : 0 < cq) (htq : 0 < tq)
    (exo : xo = √(Bq * tq)) (eSo : So = Aq + Bq * cq + 2 * xo) :
    cq * deriv (fun cq ↦ log (Bq / (Aq + Bq * cq + 2 * √(Bq * tq)))) cq = (-Bq) * cq / So := by
  subst eSo exo
  have hder : HasDerivAt (fun cq ↦ log (Bq / (Aq + Bq * cq + 2 * √(Bq * tq)))) _ cq :=
    ((hasDerivAt_const _ Bq).fun_div ((((hasDerivAt_id' _).const_mul Bq).const_add Aq).add_const (2 * √(Bq * tq))) (by positivity)).log (by positivity)
  rw [hder.deriv]
  field_simp
  ring

/-- The derivative of the logarithm of the exposure time with respect to the logarithm of the converted depth xq is (2·xq + Aq)/(xq + Aq). -/
theorem logarithmic_slope_of_exposure_time_against_depth (xq Aq Bq : ℝ) (hxq : 0 < xq) (hAq : 0 < Aq) (hBq : 0 < Bq) :
    xq * deriv (fun xq ↦ log ((xq ^ 2 + Aq * xq) / Bq)) xq = (2 * xq + Aq) / (xq + Aq) := by
  have hder : HasDerivAt (fun xq ↦ log ((xq ^ 2 + Aq * xq) / Bq)) _ xq :=
    ((((hasDerivAt_id' _).fun_pow 2).fun_add ((hasDerivAt_id' _).const_mul Aq)).div_const Bq).log (by positivity)
  rw [hder.deriv]
  field_simp
  ring

/-- Removing the total depth Hq in Nq cycles of depth Hq/Nq takes the time Hq²/(Bq·Nq) + (Aq/Bq + cq)·Hq + Nq·tq. -/
theorem process_time_for_equal_cycles (Aq Bq cq tq Hq Nq Th : ℝ) (hAq : 0 < Aq) (hBq : 0 < Bq) (hcq : 0 < cq) (htq : 0 < tq)
    (hHq : 0 < Hq) (hNq : 0 < Nq)
    (eTh : Th = Nq * (((Hq / Nq) ^ 2 + Aq * (Hq / Nq)) / Bq + tq + cq * (Hq / Nq))) :
    Th = Hq ^ 2 / (Bq * Nq) + (Aq / Bq + cq) * Hq + Nq * tq := by
  subst eTh
  field_simp
  ring

/-- Removing the same total depth Hq in Nq + 1 equal cycles instead of Nq changes the process time by tq·[1 − (Hq/xo)²/(Nq·(Nq + 1))]. -/
theorem change_in_process_time_from_one_more_cycle (Aq Bq cq tq Hq Nq Th xo : ℝ) (hAq : 0 < Aq) (hBq : 0 < Bq) (hcq : 0 < cq) (htq : 0 < tq)
    (hHq : 0 < Hq) (hNq : 0 < Nq)
    (eTh : Th = Nq * (((Hq / Nq) ^ 2 + Aq * (Hq / Nq)) / Bq + tq + cq * (Hq / Nq)))
    (exo : xo = √(Bq * tq)) :
    (Nq + 1) * (((Hq / (Nq + 1)) ^ 2 + Aq * (Hq / (Nq + 1))) / Bq + tq + cq * (Hq / (Nq + 1))) - Th = tq * (1 - (Hq / xo) ^ 2 / (Nq * (Nq + 1))) := by
  subst exo eTh
  field_simp
  rw [Real.sq_sqrt (by positivity)]
  ring

end AverageEtchRateOfACycle
